import Mathlib

/-!
# Pair-density kinetic functional and Pauli energy for electrons in a harmonic trap

Consider N non-interacting electrons in the potential v = ω²r²/2, in Hartree atomic units. In the theorems, nn is N and w is ω, both treated as positive reals. The Weizsäcker functional is T_W = ∫|∇ρ|²/(8ρ), and its pair-density counterpart is T₂ = (N−1)⁻¹∬|∇₁ρ₂|²/(8ρ₂). Take an uncorrelated Gaussian pair density ρ₂ whose density ρ has standard deviation σ in each Cartesian direction. The values T₂ = T_W = 3N/(8σ²) and ∫vρ = 3Nω²σ²/2 are taken as premises, and the expression 1/√(2w) is the chosen σ. Also assumed are the oscillator levels: the lowest orbital has energy 3ω/2 and, by the Pauli principle, holds two electrons, while each further electron has energy at least 5ω/2. The theorems are the algebraic steps in comparing the Gaussian's energy with the resulting fermionic lower bound.
-/

open Real

namespace PairDensityKineticFunctionalAndPauli

/-- At σ = 1/√(2ω), the kinetic term 3N/(8σ²) of the uncorrelated Gaussian pair density equals 3Nω/4. -/
theorem gaussian_kinetic_term_at_oscillator_width (w nn : ℝ) (hw : 0 < w) (hnn : 0 < nn) :
    3 * nn / (8 * (1 / √(2 * w)) ^ 2) = 3 * nn * w / 4 := by
  field_simp
  rw [Real.sq_sqrt (by positivity)]
  ring

/-- At σ = 1/√(2ω), the kinetic term 3N/(8σ²) and the potential term 3Nω²σ²/2 add up to 3Nω/2. -/
theorem gaussian_total_energy_at_oscillator_width (w nn : ℝ) (hw : 0 < w) (hnn : 0 < nn) :
    3 * nn / (8 * (1 / √(2 * w)) ^ 2) + 3 * nn * w ^ 2 * (1 / √(2 * w)) ^ 2 / 2 = 3 * nn * w / 2 := by
  grind

/-- Counting two electrons at energy 3ω/2 each and N − 2 electrons at 5ω/2 each gives the sum 3Nω/2 + (N − 2)ω. -/
theorem pauli_filling_sum_eq_gaussian_energy_plus_excess (w nn : ℝ) (hw : 0 < w) (hnn : 0 < nn) :
    2 * (3 * w / 2) + (nn - 2) * 5 * w / 2 = 3 * nn * w / 2 + (nn - 2) * w := by
  ring

end PairDensityKineticFunctionalAndPauli
